import Mathlib

/-!
# Facet areas and volume of a cubic metal particle bounded by {100} and {111} planes

A particle of a cubic metal has only {100} and {111} facets. Its shape is a cube of edge 2h cut by the planes |x| + |y| + |z| = sh, so the {100} planes lie at distance h from the centre and the {111} planes at sh/√3. The dimensionless cut parameter is called s for the truncated octahedron (1 ≤ s ≤ 2) and u for the truncated cube (2 ≤ u ≤ 3).

For the truncated cube, aC100 and aC111 are the total {100} and {111} areas divided by h², and vC is the volume divided by h³. For the truncated octahedron, aO100, aO111 and vO are the same quantities. Their polynomial expressions, obtained by removing eight corner tetrahedra from the cube or six pyramids from the octahedron, are taken as premises.
-/

open Real

namespace FacetAreasAndVolumeOfA

/-- For u > 0, the area and volume polynomials of the truncated cube satisfy aC100 + aC111·u/√3 = 3·vC. In units of h, the facet areas times their distances from the centre add up to three times the volume. -/
theorem truncated_cube_distance_weighted_areas_eq_three_volume (u aC100 aC111 vC : ℝ) (hu : 0 < u) (eaC100 : aC100 = 24 - 12 * (3 - u) ^ 2)
    (eaC111 : aC111 = 4 * √3 * (3 - u) ^ 2) (evC : vC = 8 - 4 / 3 * (3 - u) ^ 3) :
    aC100 + aC111 * u / √3 = 3 * vC := by
  subst evC eaC111 eaC100
  field_simp
  ring

/-- For s > 0, the area and volume polynomials of the truncated octahedron satisfy aO100 + aO111·s/√3 = 3·vO. In units of h, the facet areas times their distances from the centre add up to three times the volume. -/
theorem truncated_octahedron_distance_weighted_areas_eq_three_volume (s aO100 aO111 vO : ℝ) (hs : 0 < s) (eaO100 : aO100 = 12 * (s - 1) ^ 2)
    (eaO111 : aO111 = 4 * √3 * (s ^ 2 - 3 * (s - 1) ^ 2))
    (evO : vO = 4 / 3 * s ^ 3 - 4 * (s - 1) ^ 3) :
    aO100 + aO111 * s / √3 = 3 * vO := by
  subst evO eaO111 eaO100
  field_simp
  ring

end FacetAreasAndVolumeOfA
